import Mathlib

/-!
# CO readsorption during thermal desorption from a metal film

CO desorbs from a heated metal film in a pumped chamber and can readsorb. The film has uniform temperature and fractional coverage th, adsorbing area aa, and ns sites per area. Desorption is first order with rate constant kk. The sticking probability is ss·(1 − th), where ss is its value on the empty film. The gas is uniform and Maxwellian, with mean speed vv and number density n, so the flux onto the film is n·vv/4. The pumping speed is sp. Walls neither adsorb nor emit, there is no leak, and gas accumulation is neglected. Balancing desorption against readsorption and pumping gives n = ns·aa·kk·th/(sp + aa·ss·(1 − th)·vv/4). The net desorption rate, the coverage lost per unit time, is kk·th − ss·(1 − th)·vv·n/(4·ns). G denotes the dimensionless readsorption parameter ss·aa·vv/(4·sp).
-/

open Real

namespace CoReadsorptionDuringThermalDesorptionFrom

/-- At the quasi-steady gas density, desorption minus readsorption per site equals kk·th/(1 + G·(1 − th)) with G = ss·aa·vv/(4·sp), for positive th and parameters and nonzero denominators. The site density ns cancels. -/
theorem net_desorption_rate_with_readsorption (th kk ns aa vv ss sp : ℝ) (hth : 0 < th) (hkk : 0 < kk) (hns : 0 < ns) (haa : 0 < aa)
    (hvv : 0 < vv) (hss : 0 < ss) (hsp : 0 < sp) (hne : sp + aa * ss * (1 - th) * vv / 4 ≠ 0)
    (hne1 : 1 + ss * aa * vv / (4 * sp) * (1 - th) ≠ 0) :
    kk * th - ss * (1 - th) * vv / (4 * ns) * (ns * aa * kk * th / (sp + aa * ss * (1 - th) * vv / 4)) = kk * th / (1 + ss * aa * vv / (4 * sp) * (1 - th)) := by
  grind

/-- At fixed G, the coverage factor th/(1 + G·(1 − th)) of the net desorption rate has derivative (1 + G)/(1 + G·(1 − th))² with respect to the coverage th, for positive th and G and a nonzero denominator. -/
theorem deriv_of_rate_coverage_factor (th G : ℝ) (hth : 0 < th) (hG : 0 < G) (hne : 1 + G * (1 - th) ≠ 0)
    (hne1 : (1 + G * (1 - th)) ^ 2 ≠ 0) :
    deriv (fun th ↦ th / (1 + G * (1 - th))) th = (1 + G) / (1 + G * (1 - th)) ^ 2 := by
  have hder : HasDerivAt (fun th ↦ th / (1 + G * (1 - th))) _ th :=
    (hasDerivAt_id' _).fun_div ((((hasDerivAt_id' _).const_sub 1).const_mul G).const_add 1) hne
  rw [hder.deriv]
  ring

end CoReadsorptionDuringThermalDesorptionFrom
